import Mathlib

/-!
# Direct transitions of nearly free electrons with one reciprocal lattice vector

An electron in a crystal absorbs a photon and goes from wave vector k to k + G, where G is a nonzero reciprocal lattice vector. The electron energies are those of free electrons, ħ²k²/(2m), measured from the bottom of the band. The lattice potential supplies the momentum ħG but does not shift these energies, and the photon momentum is set to zero.

The symbols are: hb, the reduced Planck constant ħ; mu, the free electron mass m; gg, the length of G; kz, the component of k along G; kx and ky, the components perpendicular to G; w, the photon energy hν; eg = ħ²G²/(2m), the energy of a free electron with wave vector G; qs = m(w − eg)/(ħ²G), the value of kz at which the transition energy equals w.
-/

open Real

namespace DirectTransitionsOfNearlyFreeElectrons

/-- The free-electron energy at k + G minus that at k equals eg + ħ²G·kz/m, where G is the length gg. The perpendicular components kx and ky cancel. -/
theorem transition_energy_eq_linear_in_kz (kx ky kz gg hb mu eg : ℝ) (hgg : 0 < gg) (hhb : 0 < hb) (hmu : 0 < mu)
    (eeg : eg = hb ^ 2 * gg ^ 2 / (2 * mu)) :
    (hb ^ 2 * (kx ^ 2 + ky ^ 2 + (kz + gg) ^ 2) - hb ^ 2 * (kx ^ 2 + ky ^ 2 + kz ^ 2)) / (2 * mu) = eg + hb ^ 2 * gg * kz / mu := by
  subst eeg
  ring

/-- An electron whose wave vector has the component qs along G and no perpendicular component has the energy (w − eg)²/(4·eg). -/
theorem initial_energy_on_axis_eq (gg hb mu w eg qs : ℝ) (hgg : 0 < gg) (hhb : 0 < hb) (hmu : 0 < mu) (hw : 0 < w)
    (eeg : eg = hb ^ 2 * gg ^ 2 / (2 * mu)) (eqs : qs = mu * (w - eg) / (hb ^ 2 * gg)) :
    hb ^ 2 * qs ^ 2 / (2 * mu) = (w - eg) ^ 2 / (4 * eg) := by
  subst eqs eeg
  field_simp
  ring

/-- Adding the photon energy w to the initial energy (w − eg)²/(4·eg) gives (w + eg)²/(4·eg). -/
theorem initial_energy_on_axis_add_photon_energy (gg hb mu w eg : ℝ) (hgg : 0 < gg) (hhb : 0 < hb) (hmu : 0 < mu) (hw : 0 < w)
    (eeg : eg = hb ^ 2 * gg ^ 2 / (2 * mu)) :
    (w - eg) ^ 2 / (4 * eg) + w = (w + eg) ^ 2 / (4 * eg) := by
  subst eeg
  field_simp
  ring

end DirectTransitionsOfNearlyFreeElectrons
